import Mathlib

/-!
# Corner correction for a rectangular waveguide core

A lossless rectangular core of width s and height t has index n₁ inside and n₂ < n₁ outside, and its field obeys the scalar wave equation. A separable index profile, too low in the corner regions outside the core, gives a product of two slab modes. Restoring the corners adds a first-order correction to β², the squared propagation constant.

For the even fundamental mode of one slab, u is the transverse wavenumber times half the slab thickness. Vu = u / cos u is the normalized thickness, i.e. half the thickness times k√d, and Wu = u tan u is the decay constant outside times half the thickness. qu = cos²u / (1 + Wu) is the fraction of the integrated squared field outside the slab core. Further, k = 2π/λ is the vacuum wavenumber and d = n₁² − n₂².
-/

open Real

namespace CornerCorrectionForARectangularWaveguide

/-- For the even slab mode, the fraction of the squared field outside the core times the cube of the normalized thickness equals u³ / (cos u + u sin u). -/
theorem outside_fraction_mul_normalized_thickness_cubed (u Vu Wu qu : ℝ) (hu : 0 < u) (hne : cos u ≠ 0) (hne1 : 1 + Wu ≠ 0)
    (hne2 : cos u + u * sin u ≠ 0) (eVu : Vu = u / cos u) (eWu : Wu = u * sin u / cos u)
    (equ : qu = (cos u) ^ 2 / (1 + Wu)) :
    qu * Vu ^ 3 = u ^ 3 / (cos u + u * sin u) := by
  subst equ eWu eVu
  field_simp

/-- The leading large-core corner correction to β², written with the normalized width ks√d/2 and height kt√d/2, equals 4π⁴ / (k⁴d²s³t³). -/
theorem large_core_corner_correction_in_physical_units (k d s t : ℝ) (hk : 0 < k) (hd : 0 < d) (hs : 0 < s) (ht : 0 < t) :
    k ^ 2 * d * π ^ 4 / (16 * (k * s * √d / 2) ^ 3 * (k * t * √d / 2) ^ 3) = 4 * π ^ 4 / (k ^ 4 * d ^ 2 * s ^ 3 * t ^ 3) := by
  grind

end CornerCorrectionForARectangularWaveguide
